import Mathlib

/-!
# Coefficients in the series for the Mie asymmetry parameter

A homogeneous sphere in a lossless host scatters a plane wave. The asymmetry parameter g is the mean of μ = cos θ, weighted by scattered intensity. Its series in the Mie coefficients contains integrals over −1 ≤ μ ≤ 1 of μUₙₗ and μVₙₗ, weighted by γₙγₗ. Here Lₙ = n(n+1), γₙ = (2n+1)/Lₙ, Uₙₗ = πₙπₗ + τₙτₗ and Vₙₗ = πₙτₗ + τₙπₗ, with πₙ = dPₙ/dμ, τₙ = μπₙ − (1−μ²)dπₙ/dμ and Legendre polynomials Pₙ.

The following integrals are taken as given: ∫μUₙₗ dμ = [LₙLₗ − (Lₙ+Lₗ)/2 + 1]∫μPₙPₗ dμ; its value 2n²(n+1)(n+2)²/((2n+1)(2n+3)) for l = n+1; and ∫μVₙₙ dμ = 2Lₙ/(2n+1).

In the theorems, n is the multipole order, treated as a positive real number, and Umom stands for ∫μUₙₗ dμ with l = n+1. The theorems prove the algebraic simplifications of the coefficients.
-/

open Real

namespace CoefficientsInTheSeriesForThe

/-- For neighbouring orders l = n+1, the factor LₙLₗ − (Lₙ+Lₗ)/2 + 1 equals n²(n+2)². -/
theorem neighbouring_order_bracket_eq (n : ℝ) (hn : 0 < n) :
    n * (n + 1) * (n + 1) * (n + 2) - (n * (n + 1) + (n + 1) * (n + 2)) / 2 + 1 = n ^ 2 * (n + 2) ^ 2 := by
  ring

/-- If the first moment Umom for orders n and n+1 equals 2n²(n+1)(n+2)²/((2n+1)(2n+3)), then its product with the weight γₙγₙ₊₁ is 2n(n+2)/(n+1). -/
theorem weighted_neighbouring_order_moment_eq (n Umom : ℝ) (hn : 0 < n)
    (eUmom : Umom = 2 * n ^ 2 * (n + 1) * (n + 2) ^ 2 / ((2 * n + 1) * (2 * n + 3))) :
    (2 * n + 1) / (n * (n + 1)) * (2 * n + 3) / ((n + 1) * (n + 2)) * Umom = 2 * n * (n + 2) / (n + 1) := by
  subst eUmom
  field_simp

/-- The weight γₙ² times 2n(n+1)/(2n+1), the given first moment coupling the electric and magnetic waves of order n, equals 2(2n+1)/(n(n+1)). -/
theorem weighted_electric_magnetic_moment_eq (n : ℝ) (hn : 0 < n) :
    ((2 * n + 1) / (n * (n + 1))) ^ 2 * 2 * n * (n + 1) / (2 * n + 1) = 2 * (2 * n + 1) / (n * (n + 1)) := by
  field_simp

end CoefficientsInTheSeriesForThe
